import Mathlib

/-!
# Beta factor and threshold of a single-mode laser: rate equations and photon cascades

A laser mode holding n photons on average is coupled to Ns excited emitters, pumped at rate Rp; absorption is neglected. kap is the cavity loss rate, gam an emitter's total spontaneous decay rate, b the fraction of these decays entering the mode (beta factor). Neglecting emitter–photon correlations, with time τ, dn/dτ = b·gam·Ns·(n+1) − kap·n and dNs/dτ = Rp − gam·Ns − b·gam·Ns·n. The reduced pump is r = b·Rp/kap, with threshold r = 1; stationary states obey b·n² + (1−r)·n − r = 0. Scaled variables are x = (r−1)/(2√b) and t = √b·n.

In the cascade picture Ns is held fixed, and each photon stimulates on average md = b·gam·Ns/kap < 1 daughters. A spontaneous photon with its descendants forms a cascade of mean size Sz = 1/(1−md); per cascade, on average (1−b)/b further excitations are lost to other channels.
-/

open Real

namespace BetaFactorAndThresholdOfA

/-- With Ns = kap·n/(b·gam·(n+1)) excited emitters, spontaneous plus stimulated emission into the mode equals the cavity loss kap·n. -/
theorem emission_balances_cavity_loss (b n kap gam : ℝ) (hb : 0 < b) (hn : 0 < n) (hkap : 0 < kap) (hgam : 0 < gam) :
    b * gam * (kap * n / (b * gam * (n + 1))) * (n + 1) = kap * n := by
  field_simp

/-- At the stationary emitter number Ns = kap·n/(b·gam·(n+1)), the total de-excitation rate gam·Ns + b·gam·Ns·n, which the pump must supply, equals kap·n·(1+b·n)/(b·(n+1)). -/
theorem stationary_pump_rate_from_photon_number (b n kap gam : ℝ) (hb : 0 < b) (hn : 0 < n) (hkap : 0 < kap) (hgam : 0 < gam) :
    gam * (kap * n / (b * gam * (n + 1))) + b * gam * (kap * n / (b * gam * (n + 1))) * n = kap * n * (1 + b * n) / (b * (n + 1)) := by
  field_simp

/-- The derivative of the photon rate dn/dτ with respect to the number of excited emitters Ns, at fixed n, is b·gam·(n+1). -/
theorem photon_rate_deriv_emitter_number (b n kap gam Ns : ℝ) (hb : 0 < b) (hn : 0 < n) (hkap : 0 < kap) (hgam : 0 < gam)
    (hNs : 0 < Ns) :
    deriv (fun Ns ↦ b * gam * Ns * (n + 1) - kap * n) Ns = b * gam * (n + 1) := by
  have hder : HasDerivAt (fun Ns ↦ b * gam * Ns * (n + 1) - kap * n) _ Ns :=
    (((hasDerivAt_id' _).const_mul (b * gam)).mul_const (n + 1)).sub_const (kap * n)
  rw [hder.deriv]
  ring

/-- The derivative of the emitter rate dNs/dτ with respect to Ns, at fixed n and pump rate, is −gam·(1+b·n). -/
theorem emitter_rate_deriv_emitter_number (b n gam Ns Rp : ℝ) (hb : 0 < b) (hn : 0 < n) (hgam : 0 < gam) (hNs : 0 < Ns)
    (hRp : 0 < Rp) :
    deriv (fun Ns ↦ Rp - gam * Ns - b * gam * Ns * n) Ns = (-gam) * (1 + b * n) := by
  have hder : HasDerivAt (fun Ns ↦ Rp - gam * Ns - b * gam * Ns * n) _ Ns :=
    (((hasDerivAt_id' _).const_mul gam).const_sub Rp).fun_sub (((hasDerivAt_id' _).const_mul (b * gam)).mul_const n)
  rw [hder.deriv]
  ring

/-- Along the stationary curve r = n·(1+b·n)/(n+1), the logarithmic derivative d ln r/d ln n equals 1 − (1−b)/(1 + b + b·n + 1/n). -/
theorem inverse_log_slope_of_input_output_curve (b n : ℝ) (hb : 0 < b) (hn : 0 < n) :
    n * deriv (fun n ↦ log (n * (1 + b * n) / (n + 1))) n = 1 - (1 - b) / (1 + b + b * n + 1 / n) := by
  have hder : HasDerivAt (fun n ↦ log (n * (1 + b * n) / (n + 1))) _ n :=
    (((hasDerivAt_id' _).fun_mul (((hasDerivAt_id' _).const_mul b).const_add 1)).fun_div ((hasDerivAt_id' _).add_const 1) (by positivity)).log (by positivity)
  rw [hder.deriv]
  field_simp
  ring

/-- The discriminant (r−1)² + 4·b·r of the stationary quadratic for the photon number equals (r−1+2·b)² + 4·b·(1−b). -/
theorem discriminant_completed_square (b r : ℝ) (hb : 0 < b) (hr : 0 < r) :
    (r - 1) ^ 2 + 4 * b * r = (r - 1 + 2 * b) ^ 2 + 4 * b * (1 - b) := by
  ring

/-- Substituting n = t/√b and r = 1 + 2·√b·x, with t and x positive, turns b·n² + (1−r)·n − r into t² − 2·x·t − 1 − 2·√b·x. -/
theorem stationary_quadratic_in_scaled_variables (b x t : ℝ) (hb : 0 < b) (hx : 0 < x) (ht : 0 < t) :
    b * (t / √b) ^ 2 + (1 - (1 + 2 * √b * x)) * (t / √b) - (1 + 2 * √b * x) = t ^ 2 - 2 * x * t - 1 - 2 * √b * x := by
  grind

/-- The reduced pump, written as b·md times the mean number of excitations spent per cascade, 1/(1−md) + (1−b)/b, equals md + b·md²/(1−md). -/
theorem reduced_pump_from_cascade_cost (b md : ℝ) (hb : 0 < b) (hmd : 0 < md) (hne : 1 - md ≠ 0) :
    b * md * (1 / (1 - md) + (1 - b) / b) = md + b * md ^ 2 / (1 - md) := by
  field_simp
  ring

/-- At md = n/(n+1), the cascade expression (1−b)·md + b·md/(1−md) for the reduced pump equals the rate-equation expression n·(1+b·n)/(n+1). -/
theorem cascade_pump_matches_rate_equation_pump (b n : ℝ) (hb : 0 < b) (hn : 0 < n) (hne : 1 - n / (n + 1) ≠ 0) :
    (1 - b) * (n / (n + 1)) + b * (n / (n + 1)) / (1 - n / (n + 1)) = n * (1 + b * n) / (n + 1) := by
  field_simp
  ring

/-- For the mean daughter number md = 1/(1+√b), the reduced pump md + b·md²/(1−md) takes the threshold value 1. -/
theorem reduced_pump_one_at_threshold_daughter_number (b : ℝ) (hb : 0 < b) (hne : 1 - 1 / (1 + √b) ≠ 0) :
    1 / (1 + √b) + b * (1 / (1 + √b)) ^ 2 / (1 - 1 / (1 + √b)) = 1 := by
  grind

/-- At the threshold cascade size Sz = 1 + 1/√b, the yield Sz/(Sz + (1−b)/b), the share of excitations that become photons of the mode, equals √b. -/
theorem threshold_yield_eq_sqrt_beta (b : ℝ) (hb : 0 < b) (hne : 1 + 1 / √b + (1 - b) / b ≠ 0) :
    (1 + 1 / √b) / (1 + 1 / √b + (1 - b) / b) = √b := by
  grind

/-- In terms of the mean cascade size Sz, with md = 1 − 1/Sz, the reduced pump (1−b)·md + b·md/(1−md) equals 1 − 2·b + b·Sz − (1−b)/Sz. -/
theorem reduced_pump_from_cascade_size (b Sz : ℝ) (hb : 0 < b) (hSz : 0 < Sz) (hne : 1 - (1 - 1 / Sz) ≠ 0) :
    (1 - b) * (1 - 1 / Sz) + b * (1 - 1 / Sz) / (1 - (1 - 1 / Sz)) = 1 - 2 * b + b * Sz - (1 - b) / Sz := by
  field_simp
  ring

end BetaFactorAndThresholdOfA
